import Mathlib

/-!
# Susceptibility cusp of a Kittel antiferroelectric

A Kittel antiferroelectric with sublattice polarisations Pa, Pb in a field Ef has the free energy density G = f(Pa²+Pb²) + g·Pa·Pb + h(Pa⁴+Pb⁴) − Ef(Pa+Pb). Here f = g/2+t and t = r·y, where y = T−Tc is the temperature measured from the zero-field transition; g, h, r are positive constants. Pp = Pa+Pb is the total polarisation and Qq = Pa−Pb the staggered polarisation. The symbols df and dg are temperature-independent increases of f and g.

Equilibrium is the absolute minimum of G, without fluctuations or domain walls. These consequences are taken as given. The zero-field susceptibility χ = ∂Pp/∂Ef is 1/(g+r·y) above Tc and 1/(g−2r·y) below. The field is (g+t)Pp+h·Pp³/2 on the disordered branch (Qq = 0) and (g−2t)Pp−4h·Pp³ on the ordered branch (Qq ≠ 0). The branches meet at t = −3h·Pp²/2.
-/

open Real

namespace SusceptibilityCuspOfAKittelAntiferroelectric

/-- Substituting Pa = (Pp+Qq)/2 and Pb = (Pp−Qq)/2 turns the free energy into (g+t)Pp²/2 + t·Qq²/2 + h(Pp⁴+6Pp²Qq²+Qq⁴)/8 − Ef·Pp. -/
theorem free_energy_in_total_and_staggered_polarisation (g h Pp Qq t Ef : ℝ) (hg : 0 < g) (hh : 0 < h) (hPp : 0 < Pp) (hQq : 0 < Qq) :
    (g / 2 + t) * (((Pp + Qq) / 2) ^ 2 + ((Pp - Qq) / 2) ^ 2) + g * ((Pp + Qq) / 2) * ((Pp - Qq) / 2) + h * (((Pp + Qq) / 2) ^ 4 + ((Pp - Qq) / 2) ^ 4) - Ef * ((Pp + Qq) / 2 + (Pp - Qq) / 2) = (g + t) * Pp ^ 2 / 2 + t * Qq ^ 2 / 2 + h * (Pp ^ 4 + 6 * Pp ^ 2 * Qq ^ 2 + Qq ^ 4) / 8 - Ef * Pp := by
  ring

/-- At zero field the free energy is a function of Pp²+Qq² plus the two terms g·Pp²/2 and h·Pp²Qq²/2. -/
theorem zero_field_free_energy_decomposition (g h Pp Qq t : ℝ) (hg : 0 < g) (hh : 0 < h) (hPp : 0 < Pp) (hQq : 0 < Qq) :
    (g + t) * Pp ^ 2 / 2 + t * Qq ^ 2 / 2 + h * (Pp ^ 4 + 6 * Pp ^ 2 * Qq ^ 2 + Qq ^ 4) / 8 = t * (Pp ^ 2 + Qq ^ 2) / 2 + h * (Pp ^ 2 + Qq ^ 2) ^ 2 / 8 + g * Pp ^ 2 / 2 + h * Pp ^ 2 * Qq ^ 2 / 2 := by
  ring

/-- The zero-field susceptibility of the high-temperature side, 1/(g+r·y), has the temperature derivative −r/g² at Tc. -/
theorem susceptibility_slope_above_transition (g r : ℝ) (hg : 0 < g) (hr : 0 < r) (hne : g + r * 0 ≠ 0) :
    deriv (fun y ↦ 1 / (g + r * y)) 0 = (-r) / g ^ 2 := by
  have hder : HasDerivAt (fun y ↦ 1 / (g + r * y)) _ 0 :=
    (hasDerivAt_const _ 1).fun_div (((hasDerivAt_id' _).const_mul r).const_add g) (by positivity)
  rw [hder.deriv]
  ring

/-- The zero-field susceptibility of the low-temperature side, 1/(g−2r·y), has the temperature derivative 2r/g² at Tc. -/
theorem susceptibility_slope_below_transition (g r : ℝ) (hg : 0 < g) (hr : 0 < r) (hne : g - 2 * r * 0 ≠ 0) :
    deriv (fun y ↦ 1 / (g - 2 * r * y)) 0 = 2 * r / g ^ 2 := by
  have hder : HasDerivAt (fun y ↦ 1 / (g - 2 * r * y)) _ 0 :=
    (hasDerivAt_const _ 1).fun_div (((hasDerivAt_id' _).const_mul (2 * r)).const_sub g) (by positivity)
  rw [hder.deriv]
  ring

/-- Here Pp, Qq and Ef are rescaled variables, the physical polarisations and field being Pp/√h, Qq/√h and Ef/√h. In these variables h·G has the form of the free energy with h replaced by 1. -/
theorem rescaling_removes_quartic_coefficient (g h Pp Qq t Ef : ℝ) (hg : 0 < g) (hh : 0 < h) (hPp : 0 < Pp) (hQq : 0 < Qq) :
    h * ((g + t) * (Pp / √h) ^ 2 / 2 + t * (Qq / √h) ^ 2 / 2 + h * ((Pp / √h) ^ 4 + 6 * (Pp / √h) ^ 2 * (Qq / √h) ^ 2 + (Qq / √h) ^ 4) / 8 - Ef * (Pp / √h) / √h) = (g + t) * Pp ^ 2 / 2 + t * Qq ^ 2 / 2 + (Pp ^ 4 + 6 * Pp ^ 2 * Qq ^ 2 + Qq ^ 4) / 8 - Ef * Pp := by
  grind

/-- When f and g increase by df and dg, the zero-field transition condition f + df = (g+dg)/2 holds at the temperature T = Tc + (dg/2−df)/r. -/
theorem transition_condition_at_shifted_temperature (g r df dg : ℝ) (hg : 0 < g) (hr : 0 < r) (hdf : 0 < df) (hdg : 0 < dg) :
    g / 2 + r * ((dg / 2 - df) / r) + df = (g + dg) / 2 := by
  field_simp
  ring

/-- At t = −3h·Pp²/2, the field on the disordered branch equals g·Pp − h·Pp³. -/
theorem field_on_disordered_branch_at_meeting_point (g h Pp : ℝ) (hg : 0 < g) (hh : 0 < h) (hPp : 0 < Pp) :
    (g + (-3) * h * Pp ^ 2 / 2) * Pp + h * Pp ^ 3 / 2 = g * Pp - h * Pp ^ 3 := by
  ring

/-- At t = −3h·Pp²/2, the field on the ordered branch also equals g·Pp − h·Pp³. -/
theorem field_on_ordered_branch_at_meeting_point (g h Pp : ℝ) (hg : 0 < g) (hh : 0 < h) (hPp : 0 < Pp) :
    (g - 2 * ((-3) * h * Pp ^ 2 / 2)) * Pp - 4 * h * Pp ^ 3 = g * Pp - h * Pp ^ 3 := by
  ring

end SusceptibilityCuspOfAKittelAntiferroelectric
